import Mathlib

/-!
# Logarithmic sensitivity of a Pirani gauge

A Pirani gauge has a heater with thermal conductance G = Gₛ + Gₐ p/(p + p₀) at gas pressure p. The conductance Gₛ of supports and radiation, the high-pressure gas conductance Gₐ and the pressure p₀ are positive and independent of p. In the theorems, x = p/p₀, y = p₀/p, r = Gₐ/Gₛ, and Sens is the sensitivity S = d ln G/d ln p, written as a function of x and r.

The last theorem takes the heater as a plate of area A1 facing a cold plate across a gap D1, small compared with √A1, with no heat flow past the edges. There k1 is the thermal conductivity of the gas, b1 its molecular conductance per area and per pressure, and G1 is Gₛ. The continuum and molecular gas resistances are in series, so Gₐ = k1·A1/D1 and p₀ = k1/(b1·D1).
-/

open Real

namespace LogarithmicSensitivityOfAPiraniGauge

/-- The logarithmic derivative of the conductance G with respect to pressure is r x/((1 + x)(1 + (1 + r)x)). -/
theorem sensitivity_eq_log_derivative_of_conductance (x r Sens : ℝ) (hx : 0 < x) (hr : 0 < r)
    (eSens : Sens = r * x / ((1 + x) * (1 + (1 + r) * x))) :
    x * deriv (fun x ↦ log (1 + r * x / (1 + x))) x = Sens := by
  subst eSens
  have hder : HasDerivAt (fun x ↦ log (1 + r * x / (1 + x))) _ x :=
    ((((hasDerivAt_id' _).const_mul r).fun_div ((hasDerivAt_id' _).const_add 1) (by positivity)).const_add 1).log (by positivity)
  rw [hder.deriv]
  field_simp
  ring

/-- At the pressure p₀/√(1 + r), the sensitivity equals (√(1 + r) − 1)/(√(1 + r) + 1). -/
theorem sensitivity_at_p0_div_sqrt_one_add_r (r : ℝ) (hr : 0 < r) :
    r * (1 / √(1 + r)) / ((1 + 1 / √(1 + r)) * (1 + (1 + r) * (1 / √(1 + r)))) = (√(1 + r) - 1) / (√(1 + r) + 1) := by
  grind

/-- The ratio of the sensitivity to its leading low-pressure law r x has the slope −(2 + r) in x at x = 0. -/
theorem low_pressure_first_correction (r : ℝ) (hr : 0 < r) (hne : (1 + 0) * (1 + (1 + r) * 0) ≠ 0) :
    deriv (fun x ↦ 1 / ((1 + x) * (1 + (1 + r) * x))) 0 = -(2 + r) := by
  have hder : HasDerivAt (fun x ↦ 1 / ((1 + x) * (1 + (1 + r) * x))) _ 0 :=
    (hasDerivAt_const _ 1).fun_div (((hasDerivAt_id' _).const_add 1).fun_mul (((hasDerivAt_id' _).const_mul (1 + r)).const_add 1)) (by positivity)
  rw [hder.deriv]
  ring

/-- Written in the inverse reduced pressure y = p₀/p, the sensitivity is r y/((1 + y)(y + 1 + r)). -/
theorem sensitivity_in_inverse_pressure (r y : ℝ) (hr : 0 < r) (hy : 0 < y) :
    r * (1 / y) / ((1 + 1 / y) * (1 + (1 + r) * (1 / y))) = r * y / ((1 + y) * (y + 1 + r)) := by
  field_simp
  ring

/-- The ratio of the sensitivity to its leading high-pressure law r y/(1 + r) has the slope −(2 + r)/(1 + r) in y at y = 0. -/
theorem high_pressure_first_correction (r : ℝ) (hr : 0 < r) (hne : (1 + 0) * (0 + 1 + r) ≠ 0) :
    deriv (fun y ↦ (1 + r) / ((1 + y) * (y + 1 + r))) 0 = (-(2 + r)) / (1 + r) := by
  have hder : HasDerivAt (fun y ↦ (1 + r) / ((1 + y) * (y + 1 + r))) _ 0 :=
    (hasDerivAt_const _ (1 + r)).fun_div (((hasDerivAt_id' _).const_add 1).fun_mul (((hasDerivAt_id' _).add_const 1).add_const r)) (by positivity)
  rw [hder.deriv]
  field_simp
  ring

/-- For the plate, the pressure p₀/√(1 + r) has the logarithmic derivative −1 with respect to the molecular conductance coefficient b1, the other parameters being fixed. -/
theorem molecular_conductance_exponent_of_p0_div_sqrt_one_add_r (k1 A1 D1 G1 b1 : ℝ) (hk1 : 0 < k1) (hA1 : 0 < A1) (hD1 : 0 < D1) (hG1 : 0 < G1)
    (hb1 : 0 < b1) :
    b1 * deriv (fun b1 ↦ log (k1 / (b1 * D1 * √(1 + k1 * A1 / (G1 * D1))))) b1 = -1 := by
  have hder : HasDerivAt (fun b1 ↦ log (k1 / (b1 * D1 * √(1 + k1 * A1 / (G1 * D1))))) _ b1 :=
    ((hasDerivAt_const _ k1).fun_div (((hasDerivAt_id' _).mul_const D1).mul_const (√(1 + k1 * A1 / (G1 * D1)))) (by positivity)).log (by positivity)
  rw [hder.deriv]
  field_simp
  ring

end LogarithmicSensitivityOfAPiraniGauge
